import Mathlib

/-!
# Two algebraic steps for the long-range kernel of a weakly inhomogeneous electron gas

In an electron gas weakly modulated by a lattice potential, the exchange-correlation kernel behaves as α(ω)/q² for small wave vector q. To second order in the modulation, α is a sum over reciprocal vectors G with weights (q̂·G)²|n_G|², where q̂ = q/|q| and n_G is a Fourier component of the density.

The first theorem is a step in inverting the density response matrix. With χ_h(G,ω) the density response of the uniform gas, xw stands for −χ_h(G,ω) and x0 for the static value −χ_h(G,0). Both are assumed real and positive.

The second concerns a bcc lattice with cubic lattice constant a. Its 12 shortest reciprocal vectors are (2π/a)(±1,±1,0) and their permutations, and ux, uy, uz are the Cartesian components of q̂.
-/

open Real

namespace TwoAlgebraicStepsForTheLong

/-- For positive xw and x0, the dynamic-minus-static difference xw − x0, less its square divided by xw, equals −x0² times the difference of the inverses, 1/xw − 1/x0. -/
theorem response_bracket_eq_change_of_inverse_response (xw x0 : ℝ) (hxw : 0 < xw) (hx0 : 0 < x0) :
    xw - x0 - (xw - x0) ^ 2 / xw = (-x0 ^ 2) * (1 / xw - 1 / x0) := by
  field_simp
  ring

/-- The sum of (q̂·G)² over the 12 shortest reciprocal vectors of the bcc lattice, written as six ± pairs in units of (2π/a)², equals 8(ux² + uy² + uz²). It thus depends only on the length of the vector (ux, uy, uz), not on its direction. -/
theorem bcc_first_shell_sum_is_isotropic (ux uy uz : ℝ) :
    2 * ((ux + uy) ^ 2 + (ux - uy) ^ 2 + (ux + uz) ^ 2 + (ux - uz) ^ 2 + (uy + uz) ^ 2 + (uy - uz) ^ 2) = 8 * (ux ^ 2 + uy ^ 2 + uz ^ 2) := by
  ring

end TwoAlgebraicStepsForTheLong
